import Mathlib

/-!
# Two electrons added to the vacuum: determinant count and Coulomb integrals of exponential orbitals

For two electrons added to the vacuum, the particle–particle random-phase approximation equals full configuration interaction among all two-electron determinants. Mo is the number of spin orbitals, treated as a real variable.

For basis functions (α³/π)^(1/2)·exp(−αr), the Coulomb integral (μκ|νλ) couples two densities with exponents p = α_μ + α_κ and q = α_ν + α_λ. Their overlap integrals are (α_μ α_κ)^(3/2)·8/p³ and (α_ν α_λ)^(3/2)·8/q³. Angular averaging turns 1/r₁₂ into 1/max(r₁, r₂), leaving the radial integral of r₁²r₂²·exp(−p r₁ − q r₂)/max(r₁, r₂). The region r₁ > r₂ contributes 6/(p(p+q)⁴) + 2/(p²(p+q)³), and the region r₂ > r₁ contributes the same with p and q interchanged. These integral values are taken as given; the theorems are the algebraic steps. Atomic units are used.
-/

open Real

namespace TwoElectronsAddedToTheVacuum

/-- The counts of one ground determinant, 2(Mo − 2) singly excited determinants and (Mo − 2)(Mo − 3)/2 doubly excited determinants add up to Mo(Mo − 1)/2, the number of pairs of spin orbitals. -/
theorem ground_single_double_counts_sum_to_pair_count (Mo : ℝ) (hMo : 0 < Mo) :
    1 + 2 * (Mo - 2) + (Mo - 2) * (Mo - 3) / 2 = Mo * (Mo - 1) / 2 := by
  ring

/-- For positive exponents p and q, the contributions of the regions r₁ > r₂ and r₂ > r₁ to the radial Coulomb integral add up to (2/p³)(2/q³)·pq(p² + 3pq + q²)/(2(p + q)³). -/
theorem radial_coulomb_region_contributions_sum (p q : ℝ) (hp : 0 < p) (hq : 0 < q) :
    6 / (p * (p + q) ^ 4) + 2 / (p ^ 2 * (p + q) ^ 3) + 6 / (q * (p + q) ^ 4) + 2 / (q ^ 2 * (p + q) ^ 3) = 2 / p ^ 3 * (2 / q ^ 3) * p * q * (p ^ 2 + 3 * p * q + q ^ 2) / (2 * (p + q) ^ 3) := by
  field_simp
  ring

/-- For positive exponents p and q, the closed form of the Coulomb integral without its factor (α_μ α_κ α_ν α_λ)^(3/2), namely (8/p³)(8/q³)·pq(p² + 3pq + q²)/(2(p + q)³), equals 32·[1/(pq(p + q)³) + 1/(p²q²(p + q))]. -/
theorem coulomb_closed_form_eq_two_term_form (p q : ℝ) (hp : 0 < p) (hq : 0 < q) :
    8 / p ^ 3 * (8 / q ^ 3) * p * q * (p ^ 2 + 3 * p * q + q ^ 2) / (2 * (p + q) ^ 3) = 32 * (1 / (p * q * (p + q) ^ 3) + 1 / (p ^ 2 * q ^ 2 * (p + q))) := by
  field_simp
  ring

end TwoElectronsAddedToTheVacuum
